import Mathlib

/-!
# Composition Fluctuations in a Closed Structure-Factor Model

A conserved mole fraction c deviates by u from its mean c₀. The free energy is ∫[f(c) + kp|∇c|²]d³r, where f is an even quartic in u, and f2 and f4 are the second and fourth derivatives of f with respect to c at c₀. The mobility m is constant, and th is the thermal energy k_BT of the conserved noise. With a closure for the two-point distribution, the structure factor S at wavenumber k obeys dS/dt = −2·m·k²·(2·kp·k² + av)·S + 2·m·th·k², where av = ⟨u f′(c₀+u)⟩/⟨u²⟩. In the two-peak distribution, u is w or −w with equal probability. The quantities f2, f4, w, k, m, th, kp and av are positive.
-/

open Real

namespace CompositionFluctuationsInAClosedStructure

/-- The rate of change dS/dt is zero when the structure factor is S = th/(2·kp·k² + av). -/
theorem rate_zero_at_stationary_structure_factor (k m th kp av : ℝ) (hk : 0 < k) (hm : 0 < m) (hth : 0 < th) (hkp : 0 < kp) (hav : 0 < av) :
    (-2) * m * k ^ 2 * (2 * kp * k ^ 2 + av) * th / (2 * kp * k ^ 2 + av) + 2 * m * th * k ^ 2 = 0 := by
  field_simp
  ring

/-- For two equal sharp peaks at u = w and u = −w, the average of u f′(c₀+u) divided by the variance w² equals f2 + f4·w²/6. -/
theorem effective_coefficient_of_two_equal_peaks (f2 f4 w : ℝ) (hf2 : 0 < f2) (hf4 : 0 < f4) (hw : 0 < w) :
    (w * (f2 * w + f4 * w ^ 3 / 6) - w * ((-f2) * w - f4 * w ^ 3 / 6)) / (2 * w ^ 2) = f2 + f4 * w ^ 2 / 6 := by
  field_simp
  ring

end CompositionFluctuationsInAClosedStructure
